import Mathlib

/-!
# Growth and Contact Volume of Overplated Mushroom Bumps

Metal plated through a round resist opening of radius a fills it and then spreads over the resist as a mushroom cap. Overplating starts from a flat deposit flush with the resist, and the surface of the cap then advances by the same distance s along its normal everywhere. At the rim, metal advances by s in every direction between vertical and radially outward. The height above the resist surface is z, and r is the distance from the axis of the opening.

Neighbouring openings of equal radius have the edge gap gp, the shortest distance between their rims, and b is half their centre-to-centre distance. Equally grown caps touch at s = gp/2 = b − a. The overplated volume of a cap is the metal above the resist surface, πa²s + π²as²/2 + 2πs³/3.
-/

open Real

namespace GrowthAndContactVolumeOfOverplated

/-- Above the resist surface, the distance √((r − a)² + z²) from the nearest rim point has a gradient of squared magnitude 1, formed from its derivatives with respect to r and z. -/
theorem rim_distance_gradient_sq_eq_one (a z r : ℝ) (ha : 0 < a) (hz : 0 < z) (hr : 0 < r) :
    (deriv (fun r ↦ √((r - a) ^ 2 + z ^ 2)) r) ^ 2 + (deriv (fun z ↦ √((r - a) ^ 2 + z ^ 2)) z) ^ 2 = 1 := by
  have hder1 : HasDerivAt (fun r ↦ √((r - a) ^ 2 + z ^ 2)) _ r :=
    ((((hasDerivAt_id' _).sub_const a).fun_pow 2).add_const (z ^ 2)).sqrt (by positivity)
  have hder2 : HasDerivAt (fun z ↦ √((r - a) ^ 2 + z ^ 2)) _ z :=
    (((hasDerivAt_id' _).fun_pow 2).const_add ((r - a) ^ 2)).sqrt (by positivity)
  rw [hder1.deriv, hder2.deriv]
  field_simp
  rw [Real.sq_sqrt (by positivity)]
  ring

/-- At the growth gp/2, where equal caps touch, the overplated volume formula becomes πa²gp/2 + π²a gp²/8 + π gp³/12. -/
theorem overplated_volume_at_contact (a gp : ℝ) (ha : 0 < a) (hgp : 0 < gp) :
    π * a ^ 2 * (gp / 2) + π ^ 2 * a * (gp / 2) ^ 2 / 2 + 2 * π * (gp / 2) ^ 3 / 3 = π * a ^ 2 * gp / 2 + π ^ 2 * a * gp ^ 2 / 8 + π * gp ^ 3 / 12 := by
  ring

/-- The derivative of the overplated volume per bump at contact with respect to the opening radius a, at fixed half pitch b, is π[(π/2 − 2)b² + (6 − 2π)ab + (3π/2 − 5)a²]. -/
theorem deriv_contact_volume_wrt_opening_radius (a b : ℝ) (ha : 0 < a) (hb : 0 < b) :
    deriv (fun a ↦ π * (a ^ 2 * (b - a) + π * a * (b - a) ^ 2 / 2 + 2 * (b - a) ^ 3 / 3)) a = π * ((π / 2 - 2) * b ^ 2 + (6 - 2 * π) * a * b + (3 * π / 2 - 5) * a ^ 2) := by
  have hder : HasDerivAt (fun a ↦ π * (a ^ 2 * (b - a) + π * a * (b - a) ^ 2 / 2 + 2 * (b - a) ^ 3 / 3)) _ a :=
    (((((hasDerivAt_id' _).fun_pow 2).fun_mul ((hasDerivAt_id' _).const_sub b)).fun_add ((((hasDerivAt_id' _).const_mul π).fun_mul (((hasDerivAt_id' _).const_sub b).fun_pow 2)).div_const 2)).fun_add (((((hasDerivAt_id' _).const_sub b).fun_pow 3).const_mul 2).div_const 3)).const_mul π
  rw [hder.deriv]
  ring

end GrowthAndContactVolumeOfOverplated
